import Mathlib

/-!
# Coulomb and exchange integrals of hydrogenic 1s and 2s orbitals: potentials, form factors and the 1s² energy

Two electrons, repelling as 1/r₁₂, surround a fixed nucleus of charge Z (nonrelativistic, atomic units). Hydrogenic orbitals with charge parameter 1 give the 1s density exp(−2r)/π, the 2s density (2−r)²exp(−r)/(32π) and the 1s–2s overlap density (2−r)exp(−3r/2)/(4√2π), labelled 11, 22 and 12. Q11, Q12 are their charges within radius r; W11, W12 the potentials of the shells outside r; V11, V12 the total potentials. F11, F22, F12 are the form factors (Fourier transforms) at wave number k, and w = k²+1. The transforms of exp(−ar), r·exp(−ar) and r²·exp(−ar) are 8πa/(k²+a²)², 8π(3a²−k²)/(k²+a²)³ and 96πa(a²−k²)/(k²+a²)⁴. J11 = 5/8 is the 1s–1s Coulomb integral at charge parameter 1. Ez is the mean energy with both electrons in a 1s orbital of charge parameter z. Results of integrations are taken as given; the theorems verify the algebra connecting them.
-/

open Real

namespace CoulombAndExchangeIntegralsOfHydrogenic

/-- For the 1s density, the enclosed-charge term Q11/r and the outer-shell term W11 add up to the potential 1/r − (1 + 1/r)exp(−2r). -/
theorem potential_of_1s_cloud (r Q11 V11 W11 : ℝ) (hr : 0 < r)
    (eQ11 : Q11 = 1 - (1 + 2 * r + 2 * r ^ 2) * exp ((-2) * r))
    (eV11 : V11 = 1 / r - (1 + 1 / r) * exp ((-2) * r))
    (eW11 : W11 = (1 + 2 * r) * exp ((-2) * r)) :
    Q11 / r + W11 = V11 := by
  subst eW11 eV11 eQ11
  field_simp
  ring

/-- The polynomial (r + r²)(2 − r)², which appears in the penetration term of the 1s–2s Coulomb integral, expands to 4r − 3r³ + r⁴. -/
theorem penetration_polynomial_expansion (r : ℝ) (hr : 0 < r) :
    (r + r ^ 2) * (2 - r) ^ 2 = 4 * r - 3 * r ^ 3 + r ^ 4 := by
  ring

/-- For the 1s–2s overlap density, the enclosed-charge term Q12/r and the outer-shell term W12 add up to the potential (2√2/27)(2 + 3r)exp(−3r/2). -/
theorem potential_of_overlap_density (r Q12 V12 W12 : ℝ) (hr : 0 < r) (eQ12 : Q12 = 2 / 3 * r ^ 3 * exp ((-3) * r / 2) / √2)
    (eV12 : V12 = 2 * √2 * (2 + 3 * r) * exp ((-3) * r / 2) / 27)
    (eW12 : W12 = (8 / 27 + 4 * r / 9 - 2 * r ^ 2 / 3) * exp ((-3) * r / 2) / √2) :
    Q12 / r + W12 = V12 := by
  subst eW12 eV12 eQ12
  field_simp
  rw [Real.sq_sqrt (by positivity)]
  ring

/-- The transform of exp(−2r), divided by π, equals the 1s form factor 16/(k² + 4)². -/
theorem form_factor_1s_from_transform (k F11 : ℝ) (hk : 0 < k) (eF11 : F11 = 16 / (k ^ 2 + 4) ^ 2) :
    8 * π * 2 / (k ^ 2 + 2 ^ 2) ^ 2 / π = F11 := by
  subst eF11
  field_simp
  ring

/-- The transforms of exp(−r), r·exp(−r) and r²·exp(−r), combined with weights 4, −4 and 1 and divided by 32π, give the 2s form factor (1 − k²)(1 − 2k²)/(k² + 1)⁴. -/
theorem form_factor_2s_from_transforms (k F22 : ℝ) (hk : 0 < k) (eF22 : F22 = (1 - k ^ 2) * (1 - 2 * k ^ 2) / (k ^ 2 + 1) ^ 4) :
    (4 * (8 * π * 1 / (k ^ 2 + 1 ^ 2) ^ 2) - 4 * (8 * π * (3 * 1 ^ 2 - k ^ 2) / (k ^ 2 + 1 ^ 2) ^ 3) + 96 * π * 1 * (1 ^ 2 - k ^ 2) / (k ^ 2 + 1 ^ 2) ^ 4) / (32 * π) = F22 := by
  subst eF22
  field_simp
  ring

/-- The three terms of the 2s form factor, with denominators (k² + 1)², (k² + 1)³ and (k² + 1)⁴, combine into (1 − k²)(1 − 2k²)/(k² + 1)⁴. -/
theorem form_factor_2s_as_single_fraction (k F22 : ℝ) (hk : 0 < k) (eF22 : F22 = (1 - k ^ 2) * (1 - 2 * k ^ 2) / (k ^ 2 + 1) ^ 4) :
    1 / (k ^ 2 + 1) ^ 2 - (3 - k ^ 2) / (k ^ 2 + 1) ^ 3 + 3 * (1 - k ^ 2) / (k ^ 2 + 1) ^ 4 = F22 := by
  subst eF22
  field_simp
  ring

/-- The transforms of exp(−3r/2) and r·exp(−3r/2), combined with weights 2 and −1 and divided by 4√2π, give the overlap form factor 4√2k²/(k² + 9/4)³. -/
theorem overlap_form_factor_from_transforms (k F12 : ℝ) (hk : 0 < k) (eF12 : F12 = 4 * √2 * k ^ 2 / (k ^ 2 + 9 / 4) ^ 3) :
    (2 * (8 * π * (3 / 2) / (k ^ 2 + (3 / 2) ^ 2) ^ 2) - 8 * π * (3 * (3 / 2) ^ 2 - k ^ 2) / (k ^ 2 + (3 / 2) ^ 2) ^ 3) / (4 * √2 * π) = F12 := by
  subst eF12
  field_simp
  rw [Real.sq_sqrt (by positivity)]
  ring

/-- The two terms of the overlap form factor, with denominators (k² + 9/4)² and (k² + 9/4)³, combine into 4√2k²/(k² + 9/4)³. -/
theorem overlap_form_factor_as_single_fraction (k F12 : ℝ) (hk : 0 < k) (eF12 : F12 = 4 * √2 * k ^ 2 / (k ^ 2 + 9 / 4) ^ 3) :
    (24 / (k ^ 2 + 9 / 4) ^ 2 - (54 - 8 * k ^ 2) / (k ^ 2 + 9 / 4) ^ 3) / (4 * √2) = F12 := by
  subst eF12
  field_simp
  rw [Real.sq_sqrt (by positivity)]
  ring

/-- The product of the 1s and 2s form factors equals 16(6 − 7w + 2w²)/(w⁴(w + 3)²) with w = k² + 1. -/
theorem product_of_1s_and_2s_form_factors (k F11 F22 : ℝ) (hk : 0 < k) (eF11 : F11 = 16 / (k ^ 2 + 4) ^ 2)
    (eF22 : F22 = (1 - k ^ 2) * (1 - 2 * k ^ 2) / (k ^ 2 + 1) ^ 4) :
    16 * (6 - 7 * (k ^ 2 + 1) + 2 * (k ^ 2 + 1) ^ 2) / ((k ^ 2 + 1) ^ 4 * (k ^ 2 + 1 + 3) ^ 2) = F11 * F22 := by
  subst eF22 eF11
  field_simp
  ring

/-- Written in w, the product of the 1s and 2s form factors has the partial fraction decomposition (16/81)[54/w⁴ − 99/w³ + 78/w² − 41/w + 45/(w + 3)² + 41/(w + 3)]. -/
theorem form_factor_product_partial_fractions (w : ℝ) (hw : 0 < w) :
    16 * (6 - 7 * w + 2 * w ^ 2) / (w ^ 4 * (w + 3) ^ 2) = 16 / 81 * (54 / w ^ 4 - 99 / w ^ 3 + 78 / w ^ 2 - 41 / w + 45 / (w + 3) ^ 2 + 41 / (w + 3)) := by
  field_simp
  ring

/-- With the orbital charge parameter equal to Z, the kinetic energy Z², the nuclear attraction −2Z² and the repulsion 5Z/8 of two 1s electrons add up to the first-order energy −Z² + 5Z/8. -/
theorem first_order_energy_of_1s_pair (Z : ℝ) (hZ : 0 < Z) :
    Z ^ 2 - 2 * Z * Z + 5 / 8 * Z = (-Z ^ 2) + 5 * Z / 8 := by
  ring

/-- With J11 = 5/8, the mean energy z² − 2Zz + J11·z of two 1s electrons equals (z − Z + 5/16)² − (Z − 5/16)². -/
theorem energy_of_1s_pair_as_completed_square (z Z J11 Ez : ℝ) (hz : 0 < z) (hZ : 0 < Z) (eJ11 : J11 = 5 / 8)
    (eEz : Ez = z ^ 2 - 2 * Z * z + J11 * z) :
    Ez = (z - Z + 5 / 16) ^ 2 - (Z - 5 / 16) ^ 2 := by
  subst eEz eJ11
  ring

end CoulombAndExchangeIntegralsOfHydrogenic
